import Mathlib

/-!
# Moving a harmonic trap in finite time: the Schmiedl–Seifert protocol

An overdamped particle with friction coefficient γ sits in a harmonic trap of stiffness k, initially in equilibrium with the trap centre at 0. The centre must reach L at time tf; jumps are allowed. Here t is time, tau = γ/k is the relaxation time, and th = tf/tau. The averaged Langevin equation reads tau · d(mean position)/dt = centre − mean position. For a final mean position v, the mean work is at least k(v²/th + (L − v)²/2), the cost of dragging at constant velocity plus the energy of the remaining mean displacement. The equation and the bound are taken as given. For 0 < t < tf, lam is the centre and u the mean position under the protocol of least mean work, and ur is the mean position under the steady ramp with centre L·t/tf.
-/

open Real

namespace MovingAHarmonicTrapInFinite

/-- The lower bound k(v²/th + (L − v)²/2) on the mean work equals k(2 + th)/(2·th) times the square of v − th·L/(2 + th), plus the constant kL²/(2 + th). -/
theorem work_bound_completed_square (L k th v : ℝ) (hL : 0 < L) (hk : 0 < k) (hth : 0 < th) (hv : 0 < v) :
    k * (v ^ 2 / th + (L - v) ^ 2 / 2) = k * (2 + th) / (2 * th) * (v - th * L / (2 + th)) ^ 2 + k * L ^ 2 / (2 + th) := by
  field_simp
  ring

/-- The mean position u = L·t/(tf + 2·tau) satisfies tau · du/dt = lam − u for the trap centre lam = L(t + tau)/(tf + 2·tau). -/
theorem linear_mean_path_solves_averaged_langevin (t tau tf L lam u : ℝ) (ht : 0 < t) (htau : 0 < tau) (htf : 0 < tf) (hL : 0 < L)
    (elam : lam = L * (t + tau) / (tf + 2 * tau)) (eu : u = L * t / (tf + 2 * tau)) :
    tau * deriv (fun t ↦ L * t / (tf + 2 * tau)) t = lam - u := by
  subst eu elam
  have hder : HasDerivAt (fun t ↦ L * t / (tf + 2 * tau)) _ t :=
    ((hasDerivAt_id' _).const_mul L).div_const (tf + 2 * tau)
  rw [hder.deriv]
  ring

/-- For the trap centre L(t + tau)/(tf + 2·tau), the last jump, from its value at t = tf up to L, has the same height as the first jump, from 0 up to its value at t = 0. -/
theorem last_jump_equals_first_jump (tau tf L : ℝ) (htau : 0 < tau) (htf : 0 < tf) (hL : 0 < L) :
    L - L * (tf + tau) / (tf + 2 * tau) = L * (0 + tau) / (tf + 2 * tau) := by
  field_simp
  ring

/-- The mean position ur = (L/tf)(t − tau(1 − exp(−t/tau))) satisfies tau · d(ur)/dt = L·t/tf − ur, the averaged Langevin equation for the steady ramp. -/
theorem ramp_mean_path_solves_averaged_langevin (t tau tf L ur : ℝ) (ht : 0 < t) (htau : 0 < tau) (htf : 0 < tf) (hL : 0 < L)
    (eur : ur = L / tf * (t - tau * (1 - exp ((-t) / tau)))) :
    tau * deriv (fun t ↦ L / tf * (t - tau * (1 - exp ((-t) / tau)))) t = L * t / tf - ur := by
  subst eur
  have hder : HasDerivAt (fun t ↦ L / tf * (t - tau * (1 - exp ((-t) / tau)))) _ t :=
    ((hasDerivAt_id' _).fun_sub ((((hasDerivAt_id' _).fun_neg.div_const tau).exp.const_sub 1).const_mul tau)).const_mul (L / tf)
  rw [hder.deriv]
  field_simp
  ring

end MovingAHarmonicTrapInFinite
